import Mathlib

/-!
# Temperature dependence of the etch rate of silicon in fluorine atoms

Fluorine atoms etch a flat silicon film that has the same temperature T as the gas. The etch rate is proportional to the incident flux of a Maxwellian gas, and thus to the atom density times √T, and to a reaction probability that varies as exp(−E/(kT)) with a constant activation energy E. The rate is written without its temperature-independent factors. At fixed partial pressure the density is proportional to 1/T.

Es is the activation energy E, and bt is 1/(kT), with k the Boltzmann constant. In the theorem on the thermometer, ks is the Boltzmann constant, Ts is the thermometer reading as an absolute temperature, and dl is the true temperature minus this reading.
-/

open Real

namespace TemperatureDependenceOfTheEtchRate

/-- At fixed atom density, the negative derivative of the logarithm of the etch rate with respect to 1/(kT) is the activation energy plus kT/2. -/
theorem neg_deriv_log_rate_at_fixed_density (bt Es : ℝ) (hbt : 0 < bt) (hEs : 0 < Es) :
    -deriv (fun bt ↦ log (1 / √bt * exp ((-Es) * bt))) bt = Es + 1 / (2 * bt) := by
  have hder : HasDerivAt (fun bt ↦ log (1 / √bt * exp ((-Es) * bt))) _ bt :=
    (((hasDerivAt_const _ 1).fun_div ((hasDerivAt_id' _).sqrt (by positivity)) (by positivity)).fun_mul ((hasDerivAt_id' _).const_mul (-Es)).exp).log (by positivity)
  rw [hder.deriv]
  field_simp
  rw [Real.sq_sqrt (by positivity)]
  ring

/-- At fixed partial pressure of the atoms, the negative derivative of the logarithm of the etch rate with respect to 1/(kT) is the activation energy minus kT/2. -/
theorem neg_deriv_log_rate_at_fixed_partial_pressure (bt Es : ℝ) (hbt : 0 < bt) (hEs : 0 < Es) :
    -deriv (fun bt ↦ log (√bt * exp ((-Es) * bt))) bt = Es - 1 / (2 * bt) := by
  have hder : HasDerivAt (fun bt ↦ log (√bt * exp ((-Es) * bt))) _ bt :=
    (((hasDerivAt_id' _).sqrt (by positivity)).fun_mul ((hasDerivAt_id' _).const_mul (-Es)).exp).log (by positivity)
  rw [hder.deriv]
  field_simp
  rw [Real.sq_sqrt (by positivity)]
  ring

/-- At fixed atom density, the derivative of the logarithm of the etch rate with respect to the true temperature minus the thermometer reading, taken where this difference is zero, is 1/(2T) + E/(kT²), with T the reading. -/
theorem deriv_log_rate_wrt_true_temperature_minus_reading (Es Ts ks : ℝ) (hEs : 0 < Es) (hTs : 0 < Ts) (hks : 0 < ks) (hne : ks * (Ts + 0) ≠ 0) :
    deriv (fun dl ↦ log (√(Ts + dl) * exp ((-Es) / (ks * (Ts + dl))))) 0 = 1 / (2 * Ts) + Es / (ks * Ts ^ 2) := by
  have hder : HasDerivAt (fun dl ↦ log (√(Ts + dl) * exp ((-Es) / (ks * (Ts + dl))))) _ 0 :=
    ((((hasDerivAt_id' _).const_add Ts).sqrt (by positivity)).fun_mul ((hasDerivAt_const _ (-Es)).fun_div (((hasDerivAt_id' _).const_add Ts).const_mul ks) (by positivity)).exp).log (by positivity)
  rw [hder.deriv]
  field_simp
  rw [Real.sq_sqrt (by positivity)]
  ring

end TemperatureDependenceOfTheEtchRate
